import Mathlib

/-!
# Ammonia decomposition in a plug-flow tube

Ammonia diluted with nitrogen flows steadily through a heated tube and decomposes irreversibly by NH₃ → ½ N₂ + 3/2 H₂. The gas is ideal, temperature and pressure are uniform, and the flow is plug flow. The reaction is first order in ammonia, with rate constant k.

X is the conversion, the fraction of the entering ammonia that has been consumed. q is the mole fraction of ammonia at the inlet, the rest being nitrogen. g is the fractional increase of the volume flow at full conversion, so that the volume flow at conversion X is 1 + g·X times its inlet value. The space time τ₀ is the heated volume divided by the inlet volume flow at reactor temperature and pressure. In this model, k·τ₀ = (1 + g)·ln(1/(1 − X)) − g·X, with X taken at the exit.
-/

open Real

namespace AmmoniaDecompositionInAPlugFlow

/-- The molar flows of ammonia, nitrogen and hydrogen, each divided by the total inlet molar flow, add up to 1 + q·X. -/
theorem total_molar_flow_relative_to_inlet (X q : ℝ) (hX : 0 < X) (hq : 0 < q) :
    q * (1 - X) + (1 - q) + q * X / 2 + 3 * q * X / 2 = 1 + q * X := by
  ring

/-- If the feed is half ammonia and half nitrogen, the mole fraction of nitrogen is 1/2 at every conversion X > 0. -/
theorem nitrogen_fraction_eq_half_for_half_diluted_feed (X : ℝ) (hX : 0 < X) :
    (1 / 2 + X / 4) / (1 + X / 2) = 1 / 2 := by
  field_simp
  ring

/-- The derivative of the expression for k·τ₀ with respect to the conversion X is (1 + g·X)/(1 − X). -/
theorem deriv_rate_constant_mul_space_time (X g : ℝ) (hX : 0 < X) (hg : 0 < g) (hne : 1 - X ≠ 0) :
    deriv (fun X ↦ (1 + g) * log (1 / (1 - X)) - g * X) X = (1 + g * X) / (1 - X) := by
  have hder : HasDerivAt (fun X ↦ (1 + g) * log (1 / (1 - X)) - g * X) _ X :=
    ((((hasDerivAt_const _ 1).fun_div ((hasDerivAt_id' _).const_sub 1) hne).log (by positivity)).const_mul (1 + g)).fun_sub ((hasDerivAt_id' _).const_mul g)
  rw [hder.deriv]
  field_simp
  ring

end AmmoniaDecompositionInAPlugFlow
